import Mathlib

/-!
# Oxidising B while A stays metallic in steam and hydrogen

Pure solids A, B, AO_aa and BO_bb equilibrate with an ideal H₂/H₂O/O₂ reservoir at fixed temperature and pressure; th = RT. The solids minimise Φ = Gibbs energy − (muO+ph)·(moles O₂ held), with oxygen potential ph = RT·ln(pO/p₀). For H₂, H₂O, O₂ respectively, pH, pW, pO are partial pressures and muH, muW, muO standard chemical potentials at pressure p₀. GM and Gox are molar Gibbs energies of an element M and its oxide MOₓ; z is the oxidised fraction of n moles of M. gAs, gBs, gWs are standard Gibbs formation energies of AO_aa, BO_bb and steam per mole of O₂. Forming one mole of the compound A_uu B_vv O_w has standard Gibbs energy cc from the elements, or dd from the two oxides; forming it from A and BO_bb changes Φ by D = cc − w·ph/2 − vv·bb·(gBs−ph)/2. s is a molar energy shift.
-/

open Real

namespace OxidisingBWhileAStaysMetallic

/-- Oxidising a fraction z of n moles of M changes Φ by n·z·(x/2)·(g_M − ph), where g_M = (2/x)(Gox − GM) − muO is the standard Gibbs energy of formation of the oxide per mole of O₂. -/
theorem potential_change_on_partial_oxidation (n x GM Gox muO ph z : ℝ) (hn : 0 < n) (hx : 0 < x) (hz : 0 < z) :
    n * ((1 - z) * GM + z * Gox) - n * z * x / 2 * (muO + ph) - n * GM = n * z * x / 2 * (2 / x * (Gox - GM) - muO - ph) := by
  field_simp
  ring

/-- Adding the same amount s to the standard chemical potentials of H₂, H₂O and O₂, as a change of standard pressure does, leaves the difference between the formation energies of the oxide and of steam, both per mole of O₂, unchanged. -/
theorem oxide_minus_steam_energy_invariant_under_standard_shift (x GM Gox muO muH muW s : ℝ) (hx : 0 < x) :
    2 / x * (Gox - GM) - (muO + s) - (2 * (muW + s) - 2 * (muH + s) - (muO + s)) = 2 / x * (Gox - GM) - muO - (2 * muW - 2 * muH - muO) := by
  ring

/-- The number of oxygen atoms per pair of hydrogen atoms in the gas, (pW + 2·pO)/(pH + pW), equals r/(1 + r) + 2·pO/(pH + pW), where r = pW/pH is the moisture ratio. -/
theorem oxygen_per_hydrogen_pair_in_terms_of_moisture_ratio (pH pW pO : ℝ) (hpH : 0 < pH) (hpW : 0 < pW) (hpO : 0 < pO) :
    (pW + 2 * pO) / (pH + pW) = pW / pH / (1 + pW / pH) + 2 * pO / (pH + pW) := by
  field_simp

/-- For a compound without oxygen (w = 0), the change in Φ on forming it from A and BO_bb is D = cc + (vv·bb/2)(ph − gBs). -/
theorem oxygen_free_compound_formation_cost (bb vv ph gBs cc : ℝ) (hbb : 0 < bb) (hvv : 0 < vv) :
    cc - 0 / 2 * ph - vv * bb / 2 * (gBs - ph) = cc + vv * bb / 2 * (ph - gBs) := by
  ring

/-- For a compound without oxygen, at the oxygen potential ph = gBs − 2·cc/(vv·bb) + s, the change D equals vv·bb·s/2. -/
theorem oxygen_free_compound_cost_relative_to_threshold (bb vv gBs cc s : ℝ) (hbb : 0 < bb) (hvv : 0 < vv) :
    cc - vv * bb / 2 * (gBs - (gBs - 2 * cc / (vv * bb) + s)) = vv * bb * s / 2 := by
  field_simp
  ring

/-- For a double oxide, with w = uu·aa + vv·bb and cc = uu·aa·gAs/2 + vv·bb·gBs/2 + dd, the change in Φ on forming it from A and BO_bb is D = dd + (uu·aa/2)(gAs − ph). -/
theorem double_oxide_formation_cost (aa bb uu vv ph gAs gBs dd : ℝ) (haa : 0 < aa) (hbb : 0 < bb) (huu : 0 < uu)
    (hvv : 0 < vv) :
    uu * aa * gAs / 2 + vv * bb * gBs / 2 + dd - (uu * aa + vv * bb) / 2 * ph - vv * bb / 2 * (gBs - ph) = dd + uu * aa / 2 * (gAs - ph) := by
  ring

/-- For a double oxide, at the oxygen potential ph = gAs + 2·dd/(uu·aa) − s, the change D equals uu·aa·s/2. -/
theorem double_oxide_cost_relative_to_threshold (aa uu gAs dd s : ℝ) (haa : 0 < aa) (huu : 0 < uu) :
    dd + uu * aa / 2 * (gAs - (gAs + 2 * dd / (uu * aa) - s)) = uu * aa * s / 2 := by
  field_simp
  ring

/-- On the scale ln(pW/pH) = (ph − gWs)/(2·th), the window from ph = gBs to the double-oxide threshold ph = gAs + 2·dd/(uu·aa) has the width (gAs − gBs)/(2·th) + dd/(uu·aa·th), in which gWs does not appear. -/
theorem moisture_window_width_with_double_oxide (th aa uu gAs gBs gWs dd : ℝ) (hth : 0 < th) (haa : 0 < aa) (huu : 0 < uu) :
    (gAs + 2 * dd / (uu * aa) - gWs - (gBs - gWs)) / (2 * th) = (gAs - gBs) / (2 * th) + dd / (uu * aa * th) := by
  ring

end OxidisingBWhileAStaysMetallic
